import Mathlib

/-!
# Error coefficients and harmonic step matrix of a two-stage splitting integrator

Motion under H = T + V(q), with T = p²/2m, is advanced over a step h by drift(lam·h), kick(h/2), drift(mid·h), kick(h/2), drift(lam·h), where mid = 1−2·lam and 0<lam≤1/2. Drifts follow T; kicks follow V.

The Baker–Campbell–Hausdorff expansion, taken as given, yields the modified Hamiltonian H + h²(al·K_T − be·K_V) + O(h⁴), with Poisson brackets K_T = {T,{T,V}} and K_V = {V,{V,T}}. With G = {V,T}, the term multiplying h² regroups as (sc/2){G,T−V} + (dc/2){G,H}. Nsq is the squared unweighted error norm al²+be².

For a harmonic mode V = mω²q²/2, put z = ωh. One step acts on (√m·ω·q, p/√m) by the matrix, also taken as given, with rows (Cm, z·Pr) and (−z·Qr, Cm). For 0<z<2, the half-trace Cm is the cosine of the phase advance per step. The leading relative frequency shift is sc·z².
-/

open Real

namespace ErrorCoefficientsAndHarmonicStepMatrix

/-- The contributions to the coefficient of h²·K_T, mid²/12 from the inner kick–drift–kick and −lam²/6 − lam·mid/6 from the outer drifts, add up to al = (6·lam² − 6·lam + 1)/12. -/
theorem kinetic_bracket_contributions_sum_to_al (lam al mid : ℝ) (hlam : 0 < lam) (eal : al = (6 * lam ^ 2 - 6 * lam + 1) / 12)
    (emid : mid = 1 - 2 * lam) :
    mid ^ 2 / 12 - lam ^ 2 / 6 - lam * mid / 6 = al := by
  subst emid eal
  ring

/-- The contributions to the coefficient of h²·K_V, −mid/24 from the inner kick–drift–kick and lam/6 from the outer drifts, add up to −be, where be = (1 − 6·lam)/24. -/
theorem potential_bracket_contributions_sum_to_neg_be (lam be mid : ℝ) (hlam : 0 < lam) (ebe : be = (1 - 6 * lam) / 24)
    (emid : mid = 1 - 2 * lam) :
    (-mid) / 24 + lam / 6 = -be := by
  subst emid ebe
  ring

/-- The step matrix of the harmonic mode has determinant Cm² + z²·Pr·Qr = 1. -/
theorem step_matrix_has_unit_determinant (lam z mid Cm Pr Qr : ℝ) (hlam : 0 < lam) (hz : 0 < z) (emid : mid = 1 - 2 * lam)
    (eCm : Cm = 1 - z ^ 2 / 2 + lam * mid * z ^ 4 / 4)
    (ePr : Pr = (1 - lam * z ^ 2 / 2) * (1 - lam * mid * z ^ 2 / 2))
    (eQr : Qr = 1 - mid * z ^ 2 / 4) :
    Cm ^ 2 + z ^ 2 * Pr * Qr = 1 := by
  subst eQr ePr eCm emid
  ring

/-- The half-trace Cm of the step matrix is unchanged when lam is replaced by 1/2 − lam at the same z. -/
theorem half_trace_symmetric_about_one_quarter (lam z mid Cm : ℝ) (hlam : 0 < lam) (hz : 0 < z) (emid : mid = 1 - 2 * lam)
    (eCm : Cm = 1 - z ^ 2 / 2 + lam * mid * z ^ 4 / 4) :
    1 - z ^ 2 / 2 + (1 / 2 - lam) * (1 - 2 * (1 / 2 - lam)) * z ^ 4 / 4 = Cm := by
  subst eCm emid
  ring

/-- The difference al − be of the error coefficients equals sc = (12·lam² − 6·lam + 1)/24. -/
theorem error_coefficient_difference_eq_sc (lam al be sc : ℝ) (hlam : 0 < lam) (eal : al = (6 * lam ^ 2 - 6 * lam + 1) / 12)
    (ebe : be = (1 - 6 * lam) / 24) (esc : sc = (12 * lam ^ 2 - 6 * lam + 1) / 24) :
    al - be = sc := by
  subst esc ebe eal
  ring

/-- The sum al + be of the error coefficients equals dc = (4·lam² − 6·lam + 1)/8. -/
theorem error_coefficient_sum_eq_dc (lam al be dc : ℝ) (hlam : 0 < lam) (eal : al = (6 * lam ^ 2 - 6 * lam + 1) / 12)
    (ebe : be = (1 - 6 * lam) / 24) (edc : dc = (4 * lam ^ 2 - 6 * lam + 1) / 8) :
    al + be = dc := by
  subst edc ebe eal
  ring

/-- The squared unweighted error norm al² + be² equals (sc² + dc²)/2. -/
theorem squared_norm_weights_sc_and_dc_equally (lam al be Nsq dc sc : ℝ) (hlam : 0 < lam) (eal : al = (6 * lam ^ 2 - 6 * lam + 1) / 12)
    (ebe : be = (1 - 6 * lam) / 24) (eNsq : Nsq = al ^ 2 + be ^ 2)
    (edc : dc = (4 * lam ^ 2 - 6 * lam + 1) / 8)
    (esc : sc = (12 * lam ^ 2 - 6 * lam + 1) / 24) :
    Nsq = (sc ^ 2 + dc ^ 2) / 2 := by
  subst esc edc eNsq ebe eal
  ring

/-- The coefficient sc of the leading relative frequency shift equals 1/96 + (lam − 1/4)²/2. -/
theorem frequency_shift_coefficient_completed_square (lam sc : ℝ) (hlam : 0 < lam) (esc : sc = (12 * lam ^ 2 - 6 * lam + 1) / 24) :
    sc = 1 / 96 + (lam - 1 / 4) ^ 2 / 2 := by
  subst esc
  ring

end ErrorCoefficientsAndHarmonicStepMatrix
